import Mathlib

/-!
# Step coverage in a blind via under Knudsen diffusion and wall reaction

A precursor diffuses down a long cylindrical blind via and deposits on side wall and floor. Assumed are steady isothermal Knudsen diffusion, fixed geometry and mouth density, uniform density per cross-section, and one small constant sticking probability sp.

Here ww is the diameter, aa is depth/diameter, vv the mean molecular speed, Dk = vv·ww/3 the diffusivity, and kw = sp·vv/4 the wall loss rate per area and density. Both ph and phs denote φ = aa·√(3·sp); bb and bs denote β = √(3·sp)/4; tt stands for tanh φ.

With x the distance from the mouth divided by the depth, the density relative to the mouth obeys u″=φ²u, u(0)=1, u′(1)=−βφu(1), giving the profile u(x) = (cosh[φ(1−x)]+β·sinh[φ(1−x)])/(cosh φ+β·sinh φ). The step coverage Cov = u(1) is the floor growth rate divided by that at the mouth; SaF is its logarithmic sensitivity to aa.
-/

open Real

namespace StepCoverageInABlindVia

/-- In the balance for a thin slice, the wall loss coefficient times the perimeter, divided by the diffusivity times the cross-sectional area, equals 3·sp/ww². -/
theorem slice_balance_coefficient (sp vv ww Dk kw : ℝ) (hsp : 0 < sp) (hvv : 0 < vv) (hww : 0 < ww)
    (eDk : Dk = vv * ww / 3) (ekw : kw = sp * vv / 4) :
    kw * π * ww / (Dk * π * ww ^ 2 / 4) = 3 * sp / ww ^ 2 := by
  subst ekw eDk
  field_simp

/-- The ratio of the wall loss coefficient to the Knudsen diffusivity is 3·sp/(4·ww), in which the mean molecular speed has cancelled. -/
theorem wall_loss_to_diffusivity_ratio_independent_of_speed (sp vv ww Dk kw : ℝ) (hsp : 0 < sp) (hvv : 0 < vv) (hww : 0 < ww)
    (eDk : Dk = vv * ww / 3) (ekw : kw = sp * vv / 4) :
    kw / Dk = 3 * sp / (4 * ww) := by
  subst ekw eDk
  field_simp

/-- The relative density profile takes the value 1 at the mouth, x = 0. -/
theorem profile_equals_one_at_mouth (ph bb : ℝ) (hph : 0 < ph) (hbb : 0 < bb) :
    (cosh (ph * (1 - 0)) + bb * sinh (ph * (1 - 0))) / (cosh ph + bb * sinh ph) = 1 := by
  field_simp
  ring

/-- The relative density profile satisfies u′(1) = −βφ·u(1), the condition that the flux arriving at the floor equals the loss there. -/
theorem profile_satisfies_floor_condition (ph bb : ℝ) (hph : 0 < ph) (hbb : 0 < bb) :
    deriv (fun x ↦ (cosh (ph * (1 - x)) + bb * sinh (ph * (1 - x))) / (cosh ph + bb * sinh ph)) 1 = (-bb) * ph * ((cosh (ph * (1 - 1)) + bb * sinh (ph * (1 - 1))) / (cosh ph + bb * sinh ph)) := by
  have hder : HasDerivAt (fun x ↦ (cosh (ph * (1 - x)) + bb * sinh (ph * (1 - x))) / (cosh ph + bb * sinh ph)) _ 1 :=
    ((((hasDerivAt_id' _).const_sub 1).const_mul ph).cosh.fun_add ((((hasDerivAt_id' _).const_sub 1).const_mul ph).sinh.const_mul bb)).div_const (cosh ph + bb * sinh ph)
  rw [hder.deriv]
  simp
  ring

/-- At the floor, x = 1, the relative density profile takes the value 1/(cosh φ + β sinh φ), which is the step coverage. -/
theorem profile_at_floor_gives_step_coverage (ph bb : ℝ) (hph : 0 < ph) (hbb : 0 < bb) :
    (cosh (ph * (1 - 1)) + bb * sinh (ph * (1 - 1))) / (cosh ph + bb * sinh ph) = 1 / (cosh ph + bb * sinh ph) := by
  norm_num

/-- The step coverage equals 1/cosh φ, its value for an inert floor, divided by 1 + β tanh φ. -/
theorem step_coverage_separates_floor_factor (aa sp bs phs Cov : ℝ) (haa : 0 < aa) (hsp : 0 < sp) (ebs : bs = √(3 * sp) / 4)
    (ephs : phs = aa * √(3 * sp)) (eCov : Cov = 1 / (cosh phs + bs * sinh phs)) :
    Cov = 1 / cosh phs / (1 + bs * tanh phs) := by
  subst eCov ephs ebs
  rw [Real.tanh_eq_sinh_div_cosh]
  field_simp

/-- At fixed sticking probability, the aspect ratio times the derivative of the coverage with respect to the aspect ratio, divided by the coverage, equals −φ(tanh φ + β)/(1 + β tanh φ). -/
theorem log_sensitivity_of_coverage_to_aspect_ratio (aa sp bs phs Cov SaF : ℝ) (haa : 0 < aa) (hsp : 0 < sp) (ebs : bs = √(3 * sp) / 4)
    (ephs : phs = aa * √(3 * sp)) (eCov : Cov = 1 / (cosh phs + bs * sinh phs))
    (eSaF : SaF = (-phs) * (tanh phs + bs) / (1 + bs * tanh phs)) :
    aa * deriv (fun aa ↦ 1 / (cosh (aa * √(3 * sp)) + √(3 * sp) / 4 * sinh (aa * √(3 * sp)))) aa / Cov = SaF := by
  subst eSaF eCov ephs ebs
  have hder : HasDerivAt (fun aa ↦ 1 / (cosh (aa * √(3 * sp)) + √(3 * sp) / 4 * sinh (aa * √(3 * sp)))) _ aa :=
    (hasDerivAt_const _ 1).fun_div (((hasDerivAt_id' _).mul_const (√(3 * sp))).cosh.fun_add (((hasDerivAt_id' _).mul_const (√(3 * sp))).sinh.const_mul (√(3 * sp) / 4))) (by positivity)
  rw [hder.deriv]
  simp only [Real.sinh_eq, Real.cosh_eq, Real.tanh_eq_sinh_div_cosh]
  field_simp
  ring

/-- The fraction (tt + β)/(1 + β·tt) in the aspect ratio sensitivity has the derivative (1 − β²)/(1 + β·tt)² with respect to tt at fixed β. -/
theorem sensitivity_fraction_derivative_in_tanh_phi (bb tt : ℝ) (hbb : 0 < bb) (htt : 0 < tt) :
    deriv (fun tt ↦ (tt + bb) / (1 + bb * tt)) tt = (1 - bb ^ 2) / (1 + bb * tt) ^ 2 := by
  have hder : HasDerivAt (fun tt ↦ (tt + bb) / (1 + bb * tt)) _ tt :=
    ((hasDerivAt_id' _).add_const bb).fun_div (((hasDerivAt_id' _).const_mul bb).const_add 1) (by positivity)
  rw [hder.deriv]
  ring

/-- The fraction (tt + β)/(1 + β·tt) in the aspect ratio sensitivity has the derivative (1 − tt²)/(1 + β·tt)² with respect to β at fixed tt. -/
theorem sensitivity_fraction_derivative_in_beta (bb tt : ℝ) (hbb : 0 < bb) (htt : 0 < tt) :
    deriv (fun bb ↦ (tt + bb) / (1 + bb * tt)) bb = (1 - tt ^ 2) / (1 + bb * tt) ^ 2 := by
  have hder : HasDerivAt (fun bb ↦ (tt + bb) / (1 + bb * tt)) _ bb :=
    ((hasDerivAt_id' _).const_add tt).fun_div (((hasDerivAt_id' _).mul_const tt).const_add 1) (by positivity)
  rw [hder.deriv]
  ring

end StepCoverageInABlindVia
